import Mathlib

/-!
# Oxide growth from TEOS with inhibition by ethanol

Oxide grows from tetraethoxysilane (TEOS, T); the by-product ethanol (E) competes for surface sites. With Langmuir adsorption equilibrium (constants K_i, partial pressures P_i), coverages are θ_i = K_i·P_i/(1+K_T·P_T+K_E·P_E). The growth rate is R = k·θ_T, with k obeying the Arrhenius law.

For reaction orders, y = K_T·P_T and z = K_E·P_E. For plug flow with pure TEOS feed at constant total pressure P, instead y = K_T·P, z = K_E·P, and w is the conversion: P_T = P(1−w)/(1+3w), P_E = 2Pw/(1+3w).

Temperature derivatives hold partial pressures fixed: t is temperature, rg the gas constant, ea the activation energy of k, and gT, gE the constant molar adsorption enthalpies (negative if exothermic). yT, yE are K_T·P_T, K_E·P_E, with constant van 't Hoff prefactors cT, cE (pressures included); den = 1+yT+yE; hmean is the site-averaged adsorption enthalpy; eform is the apparent activation energy.
-/

open Real

namespace OxideGrowthFromTeosWithInhibition

/-- The reaction order in TEOS, the derivative of ln θ_T with respect to ln y at fixed z, equals 1 − θ_T. -/
theorem reaction_order_in_teos (y z : ℝ) (hy : 0 < y) (hz : 0 < z) :
    y * deriv (fun y ↦ log (y / (1 + y + z))) y = 1 - y / (1 + y + z) := by
  have hder : HasDerivAt (fun y ↦ log (y / (1 + y + z))) _ y :=
    ((hasDerivAt_id' _).fun_div (((hasDerivAt_id' _).const_add 1).add_const z) (by positivity)).log (by positivity)
  rw [hder.deriv]
  field_simp

/-- The reaction order in ethanol, the derivative of ln θ_T with respect to ln z at fixed y, equals −θ_E. -/
theorem reaction_order_in_ethanol (y z : ℝ) (hy : 0 < y) (hz : 0 < z) :
    z * deriv (fun z ↦ log (y / (1 + y + z))) z = (-z) / (1 + y + z) := by
  have hder : HasDerivAt (fun z ↦ log (y / (1 + y + z))) _ z :=
    ((hasDerivAt_const _ y).fun_div ((hasDerivAt_id' _).const_add (1 + y)) (by positivity)).log (by positivity)
  rw [hder.deriv]
  field_simp
  ring

/-- With the partial pressures at conversion w inserted, the reciprocal TEOS coverage 1/θ_T equals 1 + (1 + (3 + 2z)w)/(y(1 − w)). -/
theorem reciprocal_teos_coverage_in_terms_of_conversion (y z w : ℝ) (hy : 0 < y) (hz : 0 < z) (hw : 0 < w) (hne : y * (1 - w) / (1 + 3 * w) ≠ 0)
    (hne1 : y * (1 - w) ≠ 0) :
    (1 + y * (1 - w) / (1 + 3 * w) + z * 2 * w / (1 + 3 * w)) / (y * (1 - w) / (1 + 3 * w)) = 1 + (1 + (3 + 2 * z) * w) / (y * (1 - w)) := by
  grind

/-- As a function of the conversion w, the reciprocal TEOS coverage splits into a constant and a term proportional to 1/(1 − w). -/
theorem reciprocal_teos_coverage_partial_fractions (y z w : ℝ) (hy : 0 < y) (hz : 0 < z) (hw : 0 < w) (hne : y * (1 - w) ≠ 0)
    (hne1 : 1 - w ≠ 0) :
    1 + (1 + (3 + 2 * z) * w) / (y * (1 - w)) = 1 + ((4 + 2 * z) / (1 - w) - (3 + 2 * z)) / y := by
  field_simp
  ring

/-- The temperature derivative of ln den, multiplied by rg·t², equals θ_T·gT + θ_E·gE. This is the adsorption enthalpy averaged over all sites, with vacant sites counted as zero. -/
theorem log_denominator_temperature_slope_gives_mean_enthalpy (t rg cT cE gT gE yE yT den hmean : ℝ) (ht : 0 < t) (hrg : 0 < rg) (hcT : 0 < cT)
    (hcE : 0 < cE) (eyE : yE = cE * exp ((-gE) / (rg * t)))
    (eyT : yT = cT * exp ((-gT) / (rg * t))) (eden : den = 1 + yT + yE)
    (ehmean : hmean = (yT * gT + yE * gE) / den) :
    rg * t ^ 2 * deriv (fun t ↦ log (1 + cT * exp ((-gT) / (rg * t)) + cE * exp ((-gE) / (rg * t)))) t = hmean := by
  subst ehmean eden eyT eyE
  have hder : HasDerivAt (fun t ↦ log (1 + cT * exp ((-gT) / (rg * t)) + cE * exp ((-gE) / (rg * t)))) _ t :=
    (((((hasDerivAt_const _ (-gT)).fun_div ((hasDerivAt_id' _).const_mul rg) (by positivity)).exp.const_mul cT).const_add 1).fun_add (((hasDerivAt_const _ (-gE)).fun_div ((hasDerivAt_id' _).const_mul rg) (by positivity)).exp.const_mul cE)).log (by positivity)
  rw [hder.deriv]
  field_simp
  ring

/-- At fixed partial pressures, the apparent activation energy rg·t²·∂(ln R)/∂t equals ea + (1 − θ_T)·gT − θ_E·gE. The rate is written without the constant prefactor of k. -/
theorem apparent_activation_energy_in_terms_of_coverages (t rg ea cT cE gT gE yE yT den eform : ℝ) (ht : 0 < t) (hrg : 0 < rg) (hea : 0 < ea)
    (hcT : 0 < cT) (hcE : 0 < cE) (eyE : yE = cE * exp ((-gE) / (rg * t)))
    (eyT : yT = cT * exp ((-gT) / (rg * t))) (eden : den = 1 + yT + yE)
    (eeform : eform = ea + (1 - yT / den) * gT - yE / den * gE) :
    rg * t ^ 2 * deriv (fun t ↦ log (exp ((-ea) / (rg * t)) * (cT * exp ((-gT) / (rg * t))) / (1 + cT * exp ((-gT) / (rg * t)) + cE * exp ((-gE) / (rg * t))))) t = eform := by
  subst eeform eden eyT eyE
  have hder : HasDerivAt (fun t ↦ log (exp ((-ea) / (rg * t)) * (cT * exp ((-gT) / (rg * t))) / (1 + cT * exp ((-gT) / (rg * t)) + cE * exp ((-gE) / (rg * t))))) _ t :=
    ((((hasDerivAt_const _ (-ea)).fun_div ((hasDerivAt_id' _).const_mul rg) (by positivity)).exp.fun_mul (((hasDerivAt_const _ (-gT)).fun_div ((hasDerivAt_id' _).const_mul rg) (by positivity)).exp.const_mul cT)).fun_div (((((hasDerivAt_const _ (-gT)).fun_div ((hasDerivAt_id' _).const_mul rg) (by positivity)).exp.const_mul cT).const_add 1).fun_add (((hasDerivAt_const _ (-gE)).fun_div ((hasDerivAt_id' _).const_mul rg) (by positivity)).exp.const_mul cE)) (by positivity)).log (by positivity)
  rw [hder.deriv]
  field_simp
  ring

/-- At fixed partial pressures, the TEOS coverage satisfies rg·t²·∂θ_T/∂t = θ_T·(gT − hmean). -/
theorem teos_coverage_temperature_derivative (t rg cT cE gT gE yE yT den hmean : ℝ) (ht : 0 < t) (hrg : 0 < rg) (hcT : 0 < cT)
    (hcE : 0 < cE) (eyE : yE = cE * exp ((-gE) / (rg * t)))
    (eyT : yT = cT * exp ((-gT) / (rg * t))) (eden : den = 1 + yT + yE)
    (ehmean : hmean = (yT * gT + yE * gE) / den) :
    rg * t ^ 2 * deriv (fun t ↦ cT * exp ((-gT) / (rg * t)) / (1 + cT * exp ((-gT) / (rg * t)) + cE * exp ((-gE) / (rg * t)))) t = yT / den * (gT - hmean) := by
  subst ehmean eden eyT eyE
  have hder : HasDerivAt (fun t ↦ cT * exp ((-gT) / (rg * t)) / (1 + cT * exp ((-gT) / (rg * t)) + cE * exp ((-gE) / (rg * t)))) _ t :=
    (((hasDerivAt_const _ (-gT)).fun_div ((hasDerivAt_id' _).const_mul rg) (by positivity)).exp.const_mul cT).fun_div (((((hasDerivAt_const _ (-gT)).fun_div ((hasDerivAt_id' _).const_mul rg) (by positivity)).exp.const_mul cT).const_add 1).fun_add (((hasDerivAt_const _ (-gE)).fun_div ((hasDerivAt_id' _).const_mul rg) (by positivity)).exp.const_mul cE)) (by positivity)
  rw [hder.deriv]
  field_simp
  ring

/-- At fixed partial pressures, the ethanol coverage satisfies rg·t²·∂θ_E/∂t = θ_E·(gE − hmean). -/
theorem ethanol_coverage_temperature_derivative (t rg cT cE gT gE yE yT den hmean : ℝ) (ht : 0 < t) (hrg : 0 < rg) (hcT : 0 < cT)
    (hcE : 0 < cE) (eyE : yE = cE * exp ((-gE) / (rg * t)))
    (eyT : yT = cT * exp ((-gT) / (rg * t))) (eden : den = 1 + yT + yE)
    (ehmean : hmean = (yT * gT + yE * gE) / den) :
    rg * t ^ 2 * deriv (fun t ↦ cE * exp ((-gE) / (rg * t)) / (1 + cT * exp ((-gT) / (rg * t)) + cE * exp ((-gE) / (rg * t)))) t = yE / den * (gE - hmean) := by
  subst ehmean eden eyT eyE
  have hder : HasDerivAt (fun t ↦ cE * exp ((-gE) / (rg * t)) / (1 + cT * exp ((-gT) / (rg * t)) + cE * exp ((-gE) / (rg * t)))) _ t :=
    (((hasDerivAt_const _ (-gE)).fun_div ((hasDerivAt_id' _).const_mul rg) (by positivity)).exp.const_mul cE).fun_div (((((hasDerivAt_const _ (-gT)).fun_div ((hasDerivAt_id' _).const_mul rg) (by positivity)).exp.const_mul cT).const_add 1).fun_add (((hasDerivAt_const _ (-gE)).fun_div ((hasDerivAt_id' _).const_mul rg) (by positivity)).exp.const_mul cE)) (by positivity)
  rw [hder.deriv]
  field_simp
  ring

end OxideGrowthFromTeosWithInhibition
